import Mathlib

/-!
# Activation energy of charged vacancies in ZnO

In ZnO, oxygen vacancies are donors of charge +q1 and zinc vacancies are acceptors of charge −q2, in units of the elementary charge. They are dilute and in equilibrium at fixed chemical potentials. With the Fermi level E_F measured from the valence-band maximum, their formation energies are u + q1·E_F and v − q2·E_F, where u and v do not depend on temperature. Free carriers are neglected, so the charge densities of the two vacancies are equal in magnitude, which fixes E_F = (v − u + t·log(A1/A2))/(q1 + q2). Here t is the thermal energy kT, and A1 and A2 are, for the oxygen and the zinc vacancy, the product of charge number (q1 or q2), site density and degeneracy. The activation energy of the common magnitude is (q2·u + q1·v)/(q1 + q2). The variable s is a charge ratio, q2/q1 or q1/q2 as stated at each theorem.
-/

open Real

namespace ActivationEnergyOfChargedVacanciesIn

/-- At the Fermi level fixed by the balance of the two vacancies, t² times the derivative with respect to t of the logarithm of the oxygen-vacancy charge density equals (q2·u + q1·v)/(q1 + q2). -/
theorem activation_energy_of_vacancy_charge_density (A1 A2 q1 q2 u v t : ℝ) (hA1 : 0 < A1) (hA2 : 0 < A2) (hq1 : 0 < q1) (hq2 : 0 < q2)
    (hu : 0 < u) (hv : 0 < v) (ht : 0 < t) :
    t ^ 2 * deriv (fun t ↦ log (A1 * exp ((-(u + q1 * ((v - u + t * log (A1 / A2)) / (q1 + q2)))) / t))) t = (q2 * u + q1 * v) / (q1 + q2) := by
  have hder : HasDerivAt (fun t ↦ log (A1 * exp ((-(u + q1 * ((v - u + t * log (A1 / A2)) / (q1 + q2)))) / t))) _ t :=
    ((((((((hasDerivAt_id' _).mul_const (log (A1 / A2))).const_add (v - u)).div_const (q1 + q2)).const_mul q1).const_add u).fun_neg.fun_div (hasDerivAt_id' _) (by positivity)).exp.const_mul A1).log (by positivity)
  rw [hder.deriv]
  field_simp
  ring

/-- The derivative of the activation energy with respect to the charge ratio s = q2/q1, taken at s = 0, is −(v − u). -/
theorem activation_energy_slope_at_zero_q2_over_q1 (u v : ℝ) (hu : 0 < u) (hv : 0 < v) :
    deriv (fun s ↦ (s * u + v) / (1 + s)) 0 = -(v - u) := by
  have hder : HasDerivAt (fun s ↦ (s * u + v) / (1 + s)) _ 0 :=
    (((hasDerivAt_id' _).mul_const u).add_const v).fun_div ((hasDerivAt_id' _).const_add 1) (by positivity)
  rw [hder.deriv]
  ring

/-- The derivative of the activation energy with respect to the charge ratio s = q1/q2, taken at s = 0, is v − u. -/
theorem activation_energy_slope_at_zero_q1_over_q2 (u v : ℝ) (hu : 0 < u) (hv : 0 < v) :
    deriv (fun s ↦ (u + s * v) / (1 + s)) 0 = v - u := by
  have hder : HasDerivAt (fun s ↦ (u + s * v) / (1 + s)) _ 0 :=
    (((hasDerivAt_id' _).mul_const v).const_add u).fun_div ((hasDerivAt_id' _).const_add 1) (by positivity)
  rw [hder.deriv]
  ring

end ActivationEnergyOfChargedVacanciesIn
